import Mathlib

/-!
# Eddy loss of a conducting sphere: surface fields and the small-sphere absorbing area

A nonmagnetic conducting sphere of radius a, modelling a copper-foil nodule, lies in a uniform magnetic field H₀exp(−iωt); displacement current is neglected. Here d is the skin depth, r the distance from the centre, θ the polar angle from the field. In units of (iωμ₀H₀/2)sin θ, the azimuthal electric field E is 3a·j₁(kr)/sin(ka) inside, with j₁(z) = sin(z)/z² − cos(z)/z, and r + a³(3w − 1)/r² outside (applied plus dipole field), where w = 1/(ka)² − cot(ka)/(ka). The tangential magnetic field is proportional to (1/r)∂(rE)/∂r. Physically the wavenumber is k = (1 + i)/d; the theorems take k and w as positive reals. The equivalent area S is the area of thick flat metal that, at surface field H₀, absorbs as much as the sphere. For d ≫ a, S ≈ 6πa²·4(a/d)³/45. The Cauchy–Schwarz ceiling on S is 8πa⁵/(15d³).
-/

open Real

namespace EddyLossOfAConductingSphere

/-- For real positive k with sin(ka) ≠ 0, the inner electric field 3a·j₁(kr)/sin(ka) takes the value 3aw at r = a, with w written out as 1/(ka)² − cot(ka)/(ka). -/
theorem inner_field_at_surface (a k : ℝ) (ha : 0 < a) (hk : 0 < k) (hne : sin (k * a) ≠ 0)
    (hne1 : sin (k * a) * k * a ≠ 0) :
    3 * a * (sin (k * a) / (k * a) ^ 2 - cos (k * a) / (k * a)) / sin (k * a) = 3 * a * (1 / (k * a) ^ 2 - cos (k * a) / (sin (k * a) * k * a)) := by
  grind

/-- For real positive w, the outer electric field r + a³(3w − 1)/r² takes the value 3aw at r = a. -/
theorem outer_field_at_surface (a w : ℝ) (ha : 0 < a) (hw : 0 < w) :
    a + a ^ 3 * (3 * w - 1) / a ^ 2 = 3 * a * w := by
  field_simp
  ring

/-- For real positive k with sin(ka) ≠ 0, the derivative ∂(rE)/∂r of r times the inner electric field equals 3a(1 − w) at r = a, with w written out as 1/(ka)² − cot(ka)/(ka). -/
theorem deriv_r_mul_inner_field_at_surface (a k : ℝ) (ha : 0 < a) (hk : 0 < k) (hne : sin (k * a) ≠ 0)
    (hne1 : sin (k * a) * k * a ≠ 0) :
    deriv (fun r ↦ r * 3 * a * (sin (k * r) / (k * r) ^ 2 - cos (k * r) / (k * r)) / sin (k * a)) a = 3 * a * (1 - (1 / (k * a) ^ 2 - cos (k * a) / (sin (k * a) * k * a))) := by
  have hder : HasDerivAt (fun r ↦ r * 3 * a * (sin (k * r) / (k * r) ^ 2 - cos (k * r) / (k * r)) / sin (k * a)) _ a :=
    ((((hasDerivAt_id' _).mul_const 3).mul_const a).fun_mul ((((hasDerivAt_id' _).const_mul k).sin.fun_div (((hasDerivAt_id' _).const_mul k).fun_pow 2) (by positivity)).fun_sub (((hasDerivAt_id' _).const_mul k).cos.fun_div ((hasDerivAt_id' _).const_mul k) (by positivity)))).div_const (sin (k * a))
  rw [hder.deriv]
  grind

/-- For real positive w, the derivative ∂(rE)/∂r of r times the outer electric field equals 3a(1 − w) at r = a. -/
theorem deriv_r_mul_outer_field_at_surface (a w : ℝ) (ha : 0 < a) (hw : 0 < w) :
    deriv (fun r ↦ r * (r + a ^ 3 * (3 * w - 1) / r ^ 2)) a = 3 * a * (1 - w) := by
  have hder : HasDerivAt (fun r ↦ r * (r + a ^ 3 * (3 * w - 1) / r ^ 2)) _ a :=
    (hasDerivAt_id' _).fun_mul ((hasDerivAt_id' _).fun_add ((hasDerivAt_const _ (a ^ 3 * (3 * w - 1))).fun_div ((hasDerivAt_id' _).fun_pow 2) (by positivity)))
  rw [hder.deriv]
  field_simp
  ring

/-- The small-sphere expression 6πa²·4(a/d)³/45 for the equivalent area equals the ceiling expression 8πa⁵/(15d³). -/
theorem small_sphere_area_eq_ceiling (a d : ℝ) (ha : 0 < a) (hd : 0 < d) :
    6 * π * a ^ 2 * 4 * (a / d) ^ 3 / 45 = 8 * π * a ^ 5 / (15 * d ^ 3) := by
  ring

/-- The small-sphere equivalent area 8πa⁵/(15d³), divided by the sphere's footprint πa², equals (8/15)(a/d)³. -/
theorem small_sphere_area_per_footprint (a d : ℝ) (ha : 0 < a) (hd : 0 < d) :
    8 * π * a ^ 5 / (15 * d ^ 3) / (π * a ^ 2) = 8 / 15 * (a / d) ^ 3 := by
  field_simp

end EddyLossOfAConductingSphere
